import Mathlib

/-!
# Retraction of a dewetting liquid film

A liquid film at rest on a flat, horizontal solid retracts from a straight dry edge and collects in a rim. Momentum is taken per unit length of edge.

In the first theorem the rim is compact, so that all of it moves at the constant speed w. It starts at time 0 and has travelled the distance w·t at time t. The film has the mass b per unit area (density times thickness), so the rim has the mass b·(w·t).

The second theorem concerns the balance of capillary force and hydrostatic pressure. With Young's law, the net force on the rim vanishes at the film thickness h_c = 2ℓ sin(y/2), where y is the contact angle and ℓ the capillary length √(γ/(ρg)). For a film of fixed thickness h, the threshold angle a is the contact angle at which h_c = h. Hence h/h_c = sin(a/2)/sin(y/2).
-/

open Real

namespace RetractionOfADewettingLiquidFilm

/-- The momentum of a compact rim retracting at constant speed grows at a rate equal to the film's mass per unit area times the square of the speed. -/
theorem compact_rim_momentum_growth_rate (b w t : ℝ) (hb : 0 < b) (hw : 0 < w) (ht : 0 < t) :
    deriv (fun t ↦ b * (w * t) * w) t = b * w ^ 2 := by
  have hder : HasDerivAt (fun t ↦ b * (w * t) * w) _ t :=
    (((hasDerivAt_id' _).const_mul w).const_mul b).mul_const w
  rw [hder.deriv]
  ring

/-- The derivative of 1 − h/h_c with respect to the contact angle, taken at the threshold angle, is half the cotangent of half the threshold angle. -/
theorem deriv_one_sub_thickness_ratio_at_threshold_angle (a : ℝ) (ha : 0 < a) (hne : sin (a / 2) ≠ 0) (hne1 : 2 * sin (a / 2) ≠ 0) :
    deriv (fun y ↦ 1 - sin (a / 2) / sin (y / 2)) a = cos (a / 2) / (2 * sin (a / 2)) := by
  have hder : HasDerivAt (fun y ↦ 1 - sin (a / 2) / sin (y / 2)) _ a :=
    ((hasDerivAt_const _ (sin (a / 2))).fun_div ((hasDerivAt_id' _).div_const 2).sin (by positivity)).const_sub 1
  rw [hder.deriv]
  field_simp
  ring

end RetractionOfADewettingLiquidFilm
